import Mathlib

/-!
# Curvature of a plated foil: the Brenner–Senderoff correction to Stoney's formula

A free, initially flat and unstressed foil of thickness ts is plated on one face with a deposit of total thickness tf. Each layer carries the equal-biaxial stress s0 (tension positive) when bonded and then responds elastically. Foil and deposit share the biaxial modulus Ms. Linear elasticity, small deflections, constant temperature and a region far from the edges are assumed. Curvature is positive when the plated face is concave.

Bonding a sheet of thickness d to a held strip of thickness a and releasing it changes the curvature, by force and moment balance, by 6·s0·a·d/(Ms·(a + d)³). Summing these steps for ever thinner sheets gives the Brenner–Senderoff curvature 6·s0·tf/(Ms·ts·(ts + tf)). Stoney's curvature is 6·s0·tf/(Ms·ts²). These expressions are taken as given; the theorems are algebraic identities for them, with all quantities positive.
-/

open Real

namespace CurvatureOfAPlatedFoilThe

/-- The curvature change from bonding a sheet of thickness d to a strip of thickness a equals (a/(a + d))² times (6·s0/Ms)·(1/a − 1/(a + d)). -/
theorem curvature_step_eq_scaled_difference_of_inverse_thicknesses (a d s0 Ms : ℝ) (ha : 0 < a) (hd : 0 < d) (hs0 : 0 < s0) (hMs : 0 < Ms) :
    6 * s0 * a * d / (Ms * (a + d) ^ 3) = (a / (a + d)) ^ 2 * 6 * s0 / Ms * (1 / a - 1 / (a + d)) := by
  field_simp
  ring

/-- The Brenner–Senderoff curvature equals Stoney's curvature divided by 1 + tf/ts, where tf/ts is the ratio of deposit thickness to foil thickness. -/
theorem brenner_senderoff_eq_stoney_div_one_add_thickness_ratio (s0 Ms ts tf : ℝ) (hs0 : 0 < s0) (hMs : 0 < Ms) (hts : 0 < ts) (htf : 0 < tf) :
    6 * s0 * tf / (Ms * ts * (ts + tf)) = 6 * s0 * tf / (Ms * ts ^ 2) / (1 + tf / ts) := by
  field_simp

end CurvatureOfAPlatedFoilThe
